import Mathlib

/-!
# Creep of a Pb film by grain-boundary diffusion from its free surface

A model Pb film of thickness H is pulled by a steady force ff per unit width; its mean stress is s1 = ff/H. Flat grain boundaries, normal to the pull and spaced dd apart, cross the film. Atoms diffuse from the stress-free surface along them, in layers of width w with diffusivity Db, thickening each boundary at a depth-independent rate g. The substrate interface is sealed and shear-free; the grains do not creep. Om is the atomic volume, kt is Boltzmann's constant times temperature, and z is depth below the surface. All these quantities are taken positive.

The normal stress on a boundary is σ(z) = kt·g·(Hz − z²/2)/(w·Db·Om). The creep rate is r = g/dd = 3·w·Db·Om·s1/(kt·dd·H²) = w·Db·x, where x = 3·Om·ff/(kt·dd·H³). The transport product w·Db inferred from a given creep rate is thus proportional to 1/x.
-/

open Real

namespace CreepOfAPbFilmBy

/-- For the stress profile σ(z), the atom current per unit length of boundary, (w·Db/kt)·dσ/dz, equals g(H − z)/Om. -/
theorem stress_profile_gives_boundary_current (z H w Db Om kt g : ℝ) (hz : 0 < z) (hH : 0 < H) (hw : 0 < w) (hDb : 0 < Db)
    (hOm : 0 < Om) (hkt : 0 < kt) (hg : 0 < g) :
    w * Db / kt * deriv (fun z ↦ kt * g / (w * Db * Om) * (H * z - z ^ 2 / 2)) z = g * (H - z) / Om := by
  have hder : HasDerivAt (fun z ↦ kt * g / (w * Db * Om) * (H * z - z ^ 2 / 2)) _ z :=
    (((hasDerivAt_id' _).const_mul H).fun_sub (((hasDerivAt_id' _).fun_pow 2).div_const 2)).const_mul (kt * g / (w * Db * Om))
  rw [hder.deriv]
  field_simp
  ring

/-- With the thickening rate g = dd·r given by the creep law at mean stress s1, the stress profile takes the value 3·s1/2 at the substrate, z = H. -/
theorem stress_at_substrate_eq_three_halves_mean_stress (H w Db Om kt dd s1 : ℝ) (hH : 0 < H) (hw : 0 < w) (hDb : 0 < Db) (hOm : 0 < Om)
    (hkt : 0 < kt) (hdd : 0 < dd) (hs1 : 0 < s1) :
    kt * (dd * 3 * w * Db * Om * s1 / (kt * dd * H ^ 2)) / (w * Db * Om) * (H * H - H ^ 2 / 2) = 3 * s1 / 2 := by
  field_simp
  ring

/-- The factor 1/x that converts creep rate into transport product has logarithmic sensitivity 1 to the boundary spacing: dd·∂ln(1/x)/∂dd = 1. -/
theorem log_sensitivity_to_boundary_spacing_eq_one (H Om kt dd ff : ℝ) (hH : 0 < H) (hOm : 0 < Om) (hkt : 0 < kt) (hdd : 0 < dd)
    (hff : 0 < ff) :
    dd * deriv (fun dd ↦ log (1 / (3 * Om * ff / (kt * dd * H ^ 3)))) dd = 1 := by
  have hder : HasDerivAt (fun dd ↦ log (1 / (3 * Om * ff / (kt * dd * H ^ 3)))) _ dd :=
    ((hasDerivAt_const _ 1).fun_div ((hasDerivAt_const _ (3 * Om * ff)).fun_div (((hasDerivAt_id' _).const_mul kt).mul_const (H ^ 3)) (by positivity)) (by positivity)).log (by positivity)
  rw [hder.deriv]
  field_simp
  ring

/-- The factor 1/x that converts creep rate into transport product has logarithmic sensitivity −1 to the force per unit width: ff·∂ln(1/x)/∂ff = −1. -/
theorem log_sensitivity_to_force_eq_neg_one (H Om kt dd ff : ℝ) (hH : 0 < H) (hOm : 0 < Om) (hkt : 0 < kt) (hdd : 0 < dd)
    (hff : 0 < ff) :
    ff * deriv (fun ff ↦ log (1 / (3 * Om * ff / (kt * dd * H ^ 3)))) ff = -1 := by
  have hder : HasDerivAt (fun ff ↦ log (1 / (3 * Om * ff / (kt * dd * H ^ 3)))) _ ff :=
    ((hasDerivAt_const _ 1).fun_div (((hasDerivAt_id' _).const_mul (3 * Om)).div_const (kt * dd * H ^ 3)) (by positivity)).log (by positivity)
  rw [hder.deriv]
  field_simp
  ring

end CreepOfAPbFilmBy
